import Mathlib

/-!
# Two-centre fit of the silicon second-neighbour p–p hopping block, counting each independent element once

In silicon (diamond structure), the hopping block between real orthonormal p orbitals on second neighbours along (1,1,0) has, by crystal symmetry, the rows (A, C, D), (C, A, D), (−D, −D, B) in the order px, py, pz. It is fitted by a two-centre block with trial σ hopping vs and trial π hopping vp, whose elements in place of A, C, B, D are (vs + vp)/2, (vs − vp)/2, vp, 0. F4 is the sum of the squared deviations of these four elements, each counted once. Counting all nine matrix entries instead (the trace norm) gives the fitted π hopping (A − C + B)/2, which is taken as known here. Dl = (A − C − B)/2 is half the difference between the π hoppings A − C, normal to the plane of the two atoms and their bridging atom, and B, in that plane.
-/

open Real

namespace TwoCentreFitOfTheSilicon

/-- The fit error F4 equals a σ term (A + C − vs)²/2, plus the π terms (A − C − vp)²/2 + (B − vp)², plus the constant D². -/
theorem fit_error_separates_into_sigma_and_pi_terms (A B C D vs vp F4 : ℝ)
    (eF4 : F4 = (A - (vs + vp) / 2) ^ 2 + (C - (vs - vp) / 2) ^ 2 + (B - vp) ^ 2 + D ^ 2) :
    F4 = (A + C - vs) ^ 2 / 2 + (A - C - vp) ^ 2 / 2 + (B - vp) ^ 2 + D ^ 2 := by
  subst eF4
  ring

/-- At fixed vs, the derivative of the fit error F4 with respect to the trial π hopping vp is 3(vp − (A − C + 2B)/3). -/
theorem fit_error_derivative_in_pi_hopping (A B C D vs vp : ℝ) :
    deriv (fun vp ↦ (A - (vs + vp) / 2) ^ 2 + (C - (vs - vp) / 2) ^ 2 + (B - vp) ^ 2 + D ^ 2) vp = 3 * (vp - (A - C + 2 * B) / 3) := by
  have hder : HasDerivAt (fun vp ↦ (A - (vs + vp) / 2) ^ 2 + (C - (vs - vp) / 2) ^ 2 + (B - vp) ^ 2 + D ^ 2) _ vp :=
    (((((((hasDerivAt_id' _).const_add vs).div_const 2).const_sub A).fun_pow 2).fun_add (((((hasDerivAt_id' _).const_sub vs).div_const 2).const_sub C).fun_pow 2)).fun_add (((hasDerivAt_id' _).const_sub B).fun_pow 2)).add_const (D ^ 2)
  rw [hder.deriv]
  ring

end TwoCentreFitOfTheSilicon
